import Mathlib

/-!
# Pressure and energy of a spherical void in an incompressible neo-Hookean solid

A spherical void of unstressed radius A and volume V₀ lies in an infinite, incompressible neo-Hookean solid of shear modulus G, under excess pressure P (void minus remote pressure). Spherical symmetry holds; surface tension and inertia are absent. With current void radius a, lam is the wall stretch λ = a/A, and p is P/G. Material moves from radius R to r, with hoop stretch s = r/R.

Force balance gives P/G = 2∫(s⁻²+s⁻⁵)ds from 1 to λ. The elastic energy is U = 2πG[Φ(∞)−Φ(wall)], where Φ = R³(2s²−1/s−1) and Φ(∞) = 5A³(λ³−1)/3. The potential energy is Π = U−PV₀(λ³−1). These expressions are taken as given.

In the last theorem, a viscosity η adds 2η times the rate of deformation to the stress. There y is r, X is a, k is da/dt, and the radial velocity is v = kX²/y².
-/

open Real

namespace PressureAndEnergyOfASpherical

/-- The two terms of the evaluated force-balance integral for P/G, 2(1 − 1/λ) and (1 − 1/λ⁴)/2, add up to 5/2 − 2/λ − 1/(2λ⁴). -/
theorem equilibrium_pressure_closed_form (lam : ℝ) (hlam : 0 < lam) :
    2 * (1 - 1 / lam) + (1 - 1 / lam ^ 4) / 2 = 5 / 2 - 2 / lam - 1 / (2 * lam ^ 4) := by
  ring

/-- The scaled elastic energy U/(GV₀), written as 3/2 times the difference between the values of Φ/A³ at infinity and at the wall, equals 5λ³/2 − 3λ² + 3/(2λ) − 1. -/
theorem elastic_energy_closed_form (lam : ℝ) (hlam : 0 < lam) :
    3 / 2 * (5 * (lam ^ 3 - 1) / 3 - (2 * lam ^ 2 - 1 / lam - 1)) = 5 * lam ^ 3 / 2 - 3 * lam ^ 2 + 3 / (2 * lam) - 1 := by
  ring

/-- Subtracting the scaled pressure work p(λ³ − 1) from the scaled elastic energy gives Π/(GV₀) = (5/2 − p)λ³ − 3λ² + 3/(2λ) + p − 1. -/
theorem potential_energy_in_powers_of_stretch (lam p : ℝ) (hlam : 0 < lam) (hp : 0 < p) :
    5 * lam ^ 3 / 2 - 3 * lam ^ 2 + 3 / (2 * lam) - 1 - p * (lam ^ 3 - 1) = (5 / 2 - p) * lam ^ 3 - 3 * lam ^ 2 + 3 / (2 * lam) + p - 1 := by
  ring

/-- For the radial velocity v = kX²/y² around a growing void, twice the difference between the hoop rate v/y and the radial rate dv/dy equals 6v/y. This is the viscous part of the hoop stress minus the radial stress, divided by η. -/
theorem viscous_stress_difference_around_growing_void (y k X : ℝ) (hy : 0 < y) (hk : 0 < k) (hX : 0 < X) :
    2 * (k * X ^ 2 / y ^ 3 - deriv (fun y ↦ k * X ^ 2 / y ^ 2) y) = 6 * k * X ^ 2 / y ^ 3 := by
  have hder : HasDerivAt (fun y ↦ k * X ^ 2 / y ^ 2) _ y :=
    (hasDerivAt_const _ (k * X ^ 2)).fun_div ((hasDerivAt_id' _).fun_pow 2) (by positivity)
  rw [hder.deriv]
  field_simp
  ring

end PressureAndEnergyOfASpherical
